import Mathlib

/-!
# The sign of the bound-state term in the Spruch–Rosenberg bound on the scattering length

Triplet s-wave electron–hydrogen scattering is modelled by H = −∂ᵣ² − 6sech²(x)/d², with x = r/d, a well with length scale d and one bound state. The Spruch–Rosenberg upper bound on the scattering length is a₊ = a_K − b²/ε, with Kohn estimate a_K = pd + ⟨uₜ|H|uₜ⟩, coupling b = ⟨φ|H|uₜ⟩ and ε = ⟨φ|H|φ⟩ < 0. The trial function is uₜ = d(x − p·tanh(x)), with free parameter p; the normalised trial state is φ = √(15/(2d))·tanh(x)·sech²(x). A sign error gives a_W = a_K − b²/|ε| instead. The integrals' values are taken as hypotheses.

The dimensionless symbols are aK = a_K/d, aP = a₊/d, aW = a_W/d, bT = b√d, epsT = εd² and term = b²/(|ε|d). For general trial functions, bb = b, em = −ε, and lam is λ in the replacement uₜ → uₜ+λφ, which turns b into b+λε.
-/

open Real

namespace TheSignOfTheBoundState

/-- For the model's coupling and trial-state energy, the magnitude b²/|ε| of the bound-state term is (56/15)(p − 15/8)², in units of d. -/
theorem bound_state_term_magnitude (p bT epsT term : ℝ) (hne : |epsT| ≠ 0) (ebT : bT = √(15 / 2) * (8 * p / 15 - 1))
    (eepsT : epsT = (-4) / 7) (eterm : term = 56 / 15 * (p - 15 / 8) ^ 2) :
    bT ^ 2 / |epsT| = term := by
  subst eterm eepsT ebT
  field_simp
  rw [Real.sq_sqrt (by positivity)]
  ring

/-- Subtracting the magnitude of the bound-state term from the Kohn estimate gives the wrong-sign expression a_W/d = −(76/15)p² + 20p − 105/8 − π²/2. -/
theorem wrong_sign_estimate_eq_downward_parabola (p aK term aW : ℝ) (eaK : aK = (-π ^ 2) / 2 + 6 * p - 4 * p ^ 2 / 3)
    (eterm : term = 56 / 15 * (p - 15 / 8) ^ 2) (eaW : aW = aK - term) :
    aW = (-76) * p ^ 2 / 15 + 20 * p - 105 / 8 - π ^ 2 / 2 := by
  subst eaW eterm eaK
  ring

/-- For a negative trial-state energy ε = −em, replacing the coupling b by b + λε changes b²/ε by 2λb + λ²ε. -/
theorem bound_state_term_change_under_coupling_shift (lam bb em : ℝ) (hem : 0 < em) (hne : -em ≠ 0) :
    (bb - lam * em) ^ 2 / (-em) - bb ^ 2 / (-em) = 2 * lam * bb - lam ^ 2 * em := by
  field_simp
  ring

/-- With the signed energy ε in the denominator, the model's Spruch–Rosenberg expression a₊ = a_K − b²/ε equals (12/5)p² − 8p + 105/8 − π²/2, in units of d. -/
theorem spruch_rosenberg_estimate_eq_upward_parabola (p aK bT epsT aP : ℝ) (hne : epsT ≠ 0) (eaK : aK = (-π ^ 2) / 2 + 6 * p - 4 * p ^ 2 / 3)
    (ebT : bT = √(15 / 2) * (8 * p / 15 - 1)) (eepsT : epsT = (-4) / 7)
    (eaP : aP = aK - bT ^ 2 / epsT) :
    aP = 12 * p ^ 2 / 5 - 8 * p + 105 / 8 - π ^ 2 / 2 := by
  subst eaP eepsT ebT eaK
  field_simp
  rw [Real.sq_sqrt (by positivity)]
  ring

/-- For every value of the trial parameter p, the model's Spruch–Rosenberg expression and the wrong-sign expression differ by a₊ − a_W = 2b²/|ε|, here written in units of d. -/
theorem sign_error_shift_eq_twice_bound_state_term_magnitude (p aK bT epsT aP term aW : ℝ) (hne : epsT ≠ 0) (hne1 : |epsT| ≠ 0)
    (eaK : aK = (-π ^ 2) / 2 + 6 * p - 4 * p ^ 2 / 3)
    (ebT : bT = √(15 / 2) * (8 * p / 15 - 1)) (eepsT : epsT = (-4) / 7)
    (eaP : aP = aK - bT ^ 2 / epsT) (eterm : term = 56 / 15 * (p - 15 / 8) ^ 2)
    (eaW : aW = aK - term) :
    aP - aW = 2 * bT ^ 2 / |epsT| := by
  subst eaW eterm eaP eepsT ebT eaK
  field_simp
  rw [Real.sq_sqrt (by positivity)]
  ring

end TheSignOfTheBoundState
